import Mathlib

/-!
# Two steps toward the largest silicon membrane protected by a p–n junction etch stop

An n-type silicon membrane of radius R, area A and sheet resistance R_s is wetted by KOH. Its rim is held ΔV above the passivation potential, and the steady lateral current lowers the potential inward. Under a uniform peak current density j_p, it is protected from etching for A < A_max = 4πΔV/(j_p·R_s).

Modelled as a square resistor network of pitch hh, the sheet has a potential drop proportional to the mean number of steps a random walk needs to reach the rim; x and y are a node's coordinates from the centre.

If passivated regions draw only f·j_p, a circularly symmetric steady state with an etching core of radius a obeys A_max/A = g(ss). Here ss = a²/R² is the core's area fraction and g(ss) = f·(1 − ss) − (1 − f)·ss·log ss, with log the natural logarithm.
-/

open Real

namespace TwoStepsTowardTheLargestSilicon

/-- For a node at (x, y) with positive coordinates on a square network of pitch hh > 0, the squared distance from the centre, averaged over the four neighbouring nodes, equals the node's own squared distance x² + y² plus hh². -/
theorem mean_squared_distance_of_four_neighbours (x y hh : ℝ) (hx : 0 < x) (hy : 0 < y) (hhh : 0 < hh) :
    ((x + hh) ^ 2 + y ^ 2 + (x - hh) ^ 2 + y ^ 2 + x ^ 2 + (y + hh) ^ 2 + x ^ 2 + (y - hh) ^ 2) / 4 = x ^ 2 + y ^ 2 + hh ^ 2 := by
  ring

/-- For f > 0 and ss > 0, the derivative of g(ss) = f·(1 − ss) − (1 − f)·ss·log ss with respect to the etching core's area fraction ss is −1 − (1 − f)·log ss. -/
theorem deriv_area_ratio_wrt_core_fraction (f ss : ℝ) (hf : 0 < f) (hss : 0 < ss) :
    deriv (fun ss ↦ f * (1 - ss) - (1 - f) * ss * log ss) ss = (-1) - (1 - f) * log ss := by
  have hder : HasDerivAt (fun ss ↦ f * (1 - ss) - (1 - f) * ss * log ss) _ ss :=
    (((hasDerivAt_id' _).const_sub 1).const_mul f).fun_sub (((hasDerivAt_id' _).const_mul (1 - f)).fun_mul ((hasDerivAt_id' _).log (by positivity)))
  rw [hder.deriv]
  field_simp
  ring

end TwoStepsTowardTheLargestSilicon
